import Mathlib

/-!
# Threshold-voltage loss of a SONOS nitride by tunnelling

In a SONOS stack, electrons tunnel from nitride traps back to the silicon and are not recaptured. The traps have uniform density N and are all filled at time t = 0. A trap at depth x, measured from the tunnel-oxide side of the nitride, empties with time constant τ₀·exp(x/l), where l is the decay length of the tunnelling rate. In the first theorem, y = x/l and a = t/τ₀. In the second, z = ln(t/τ₀), g stands for Euler's constant, eb is the absolute permittivity of the nitride, and s is the gate-voltage shift per unit of trapped sheet charge at x = 0. The threshold-voltage loss, divided by the elementary charge and N, is taken in its form for times much longer than τ₀ and much shorter than the time constant at the far side of the nitride.
-/

open Real

namespace ThresholdVoltageLossOfASonos

/-- The fraction of traps still filled, exp(−a·exp(−y)), has the derivative a·exp(−y)·exp(−a·exp(−y)) with respect to the reduced depth y. -/
theorem deriv_filled_fraction_wrt_reduced_depth (y a : ℝ) (hy : 0 < y) (ha : 0 < a) :
    deriv (fun y ↦ exp ((-a) * exp (-y))) y = a * exp (-y) * exp ((-a) * exp (-y)) := by
  have hder : HasDerivAt (fun y ↦ exp ((-a) * exp (-y))) _ y :=
    ((hasDerivAt_id' _).fun_neg.exp.const_mul (-a)).exp
  rw [hder.deriv]
  ring

/-- The derivative of the scaled threshold-voltage loss with respect to z, the logarithm of time, is l times the gate-voltage shift per unit sheet charge at the depth l·(z + g). -/
theorem deriv_threshold_loss_wrt_log_time (eb z l g s : ℝ) (heb : 0 < eb) (hz : 0 < z) (hl : 0 < l) (hg : 0 < g) (hs : 0 < s) :
    deriv (fun z ↦ s * l * (z + g) - (l ^ 2 * (z + g) ^ 2 + π ^ 2 * l ^ 2 / 6) / (2 * eb)) z = l * (s - l * (z + g) / eb) := by
  have hder : HasDerivAt (fun z ↦ s * l * (z + g) - (l ^ 2 * (z + g) ^ 2 + π ^ 2 * l ^ 2 / 6) / (2 * eb)) _ z :=
    (((hasDerivAt_id' _).add_const g).const_mul (s * l)).fun_sub ((((((hasDerivAt_id' _).add_const g).fun_pow 2).const_mul (l ^ 2)).add_const (π ^ 2 * l ^ 2 / 6)).div_const (2 * eb))
  rw [hder.deriv]
  ring

end ThresholdVoltageLossOfASonos
